import Mathlib

/-!
# Three-zone pupil filter: variance slopes and focal intensity of the flat design

An aberration-free lens focuses scalar, paraxial, monochromatic light through a pupil filter T(t), where t is the squared normalised pupil radius. T equals −a (a > 0) in a middle zone of width w in t, centred on t = 1/2, and 1 elsewhere; b = 1+a. The filter's mean is M₀ = 1−bw. The T-weighted variance V of t sets the curvature of the normalised axial intensity at focus, and 12V = (1−bw³)/(1−bw). The first two theorems differentiate this ratio with respect to w at fixed a.

In the last theorem, w is the width of the flat design, where V = 0, so a = 1/w³−1 and |M₀| = 1/w²−1. For a ≥ 1, passivity requires dividing T by a, and the focal intensity relative to a clear pupil is S = M₀²/a².
-/

open Real

namespace ThreeZonePupilFilterVarianceSlopes

/-- At zero width of the middle zone, the derivative of 12V with respect to the width w equals b. -/
theorem scaled_variance_slope_at_zero_width (b : ℝ) (hb : 0 < b) (hne : 1 - b * 0 ≠ 0) :
    deriv (fun w ↦ (1 - b * w ^ 3) / (1 - b * w)) 0 = b := by
  have hder : HasDerivAt (fun w ↦ (1 - b * w ^ 3) / (1 - b * w)) _ 0 :=
    ((((hasDerivAt_id' _).fun_pow 3).const_mul b).const_sub 1).fun_div (((hasDerivAt_id' _).const_mul b).const_sub 1) (by positivity)
  rw [hder.deriv]
  ring

/-- At w = 1, where the middle zone fills the pupil, the derivative of 12V with respect to w equals 2(1+a)/a. -/
theorem scaled_variance_slope_at_full_width (a : ℝ) (ha : 0 < a) (hne : 1 - (1 + a) * 1 ≠ 0) :
    deriv (fun w ↦ (1 - (1 + a) * w ^ 3) / (1 - (1 + a) * w)) 1 = 2 * (1 + a) / a := by
  have hder : HasDerivAt (fun w ↦ (1 - (1 + a) * w ^ 3) / (1 - (1 + a) * w)) _ 1 :=
    ((((hasDerivAt_id' _).fun_pow 3).const_mul (1 + a)).const_sub 1).fun_div (((hasDerivAt_id' _).const_mul (1 + a)).const_sub 1) (by positivity)
  rw [hder.deriv]
  grind

/-- For the flat design of width w, the ratio M₀²/a² = (1/w²−1)²/(1/w³−1)², which is the relative focal intensity when a ≥ 1, equals w²(1−w²)²/(1−w³)². -/
theorem flat_design_focal_intensity_in_terms_of_width (w : ℝ) (hw : 0 < w) (hne : (1 / w ^ 3 - 1) ^ 2 ≠ 0) (hne1 : (1 - w ^ 3) ^ 2 ≠ 0) :
    (1 / w ^ 2 - 1) ^ 2 / (1 / w ^ 3 - 1) ^ 2 = w ^ 2 * (1 - w ^ 2) ^ 2 / (1 - w ^ 3) ^ 2 := by
  field_simp

end ThreeZonePupilFilterVarianceSlopes
